import Mathlib

/-!
# Peroxide inhibition of the Ce(III) removal cycle in ceria polishing

A ceria slurry with hydrogen peroxide at constant concentration cp polishes a SiO₂ film. In the model, Ns identical, independent cerium sites per unit area are each either active, Ce(III), or spent, Ce(IV). An active site becomes spent by extracting one SiO₂ unit (rate constant kb) or through oxidation by peroxide without extraction (rate kox·cp). A spent site is regenerated with rate constant kr. Ns, kb, kr and kox are positive and independent of cp.

The relaxation rate is lam = kr + kb + kox·cp. The active fraction is th0 initially, ths = kr/lam in the stationary state, and tht = ths + (th0 − ths)·exp(−lam·t) at time t. Jx = Ns·kb·kr/lam is the stationary extraction rate, in SiO₂ units per unit area and time.
-/

open Real

namespace PeroxideInhibitionOfTheCeIii

/-- The exponentially relaxing active fraction tht satisfies the site balance: its time derivative equals the regeneration term kr·(1 − tht) minus the loss (kb + kox·cp)·tht by extraction and oxidation. -/
theorem exponential_relaxation_solves_site_balance (kb kr kox cp t th0 lam ths tht : ℝ) (hkb : 0 < kb) (hkr : 0 < kr) (hkox : 0 < kox)
    (hcp : 0 < cp) (ht : 0 < t) (hth0 : 0 < th0) (elam : lam = kr + kb + kox * cp)
    (eths : ths = kr / lam) (etht : tht = ths + (th0 - ths) * exp ((-lam) * t)) :
    deriv (fun t ↦ kr / (kr + kb + kox * cp) + (th0 - kr / (kr + kb + kox * cp)) * exp ((-(kr + kb + kox * cp)) * t)) t = kr * (1 - tht) - (kb + kox * cp) * tht := by
  subst etht eths elam
  have hder : HasDerivAt (fun t ↦ kr / (kr + kb + kox * cp) + (th0 - kr / (kr + kb + kox * cp)) * exp ((-(kr + kb + kox * cp)) * t)) _ t :=
    (((hasDerivAt_id' _).const_mul (-(kr + kb + kox * cp))).exp.const_mul (th0 - kr / (kr + kb + kox * cp))).const_add (kr / (kr + kb + kox * cp))
  rw [hder.deriv]
  field_simp
  ring

/-- At t = 0 the exponentially relaxing active fraction equals th0. -/
theorem exponential_relaxation_starts_at_initial_fraction (kb kr kox cp th0 : ℝ) (hkb : 0 < kb) (hkr : 0 < kr) (hkox : 0 < kox) (hcp : 0 < cp)
    (hth0 : 0 < th0) :
    kr / (kr + kb + kox * cp) + (th0 - kr / (kr + kb + kox * cp)) * exp ((-(kr + kb + kox * cp)) * 0) = th0 := by
  norm_num

/-- The reciprocal of the stationary extraction rate per site, Ns/Jx, equals 1/kb + 1/kr plus the term kox·cp/(kb·kr), which is proportional to the peroxide concentration. -/
theorem reciprocal_rate_per_site_linear_in_peroxide (kb kr kox cp Ns Jx : ℝ) (hkb : 0 < kb) (hkr : 0 < kr) (hkox : 0 < kox) (hcp : 0 < cp)
    (hNs : 0 < Ns) (eJx : Jx = Ns * kb * kr / (kr + kb + kox * cp)) :
    Ns / Jx = 1 / kb + 1 / kr + kox * cp / (kb * kr) := by
  subst eJx
  field_simp

/-- Without peroxide, the reciprocal of the stationary extraction rate is (1/kb + 1/kr)/Ns. -/
theorem reciprocal_rate_intercept (kb kr kox Ns : ℝ) (hkb : 0 < kb) (hkr : 0 < kr) (hkox : 0 < kox) (hNs : 0 < Ns)
    (hne : Ns * kb * kr / (kr + kb + kox * 0) ≠ 0) (hne1 : kr + kb + kox * 0 ≠ 0) :
    1 / (Ns * kb * kr / (kr + kb + kox * 0)) = (1 / kb + 1 / kr) / Ns := by
  field_simp
  ring

/-- The derivative of the reciprocal stationary extraction rate with respect to the peroxide concentration is the constant kox/(Ns·kb·kr). -/
theorem reciprocal_rate_slope (kb kr kox cp Ns : ℝ) (hkb : 0 < kb) (hkr : 0 < kr) (hkox : 0 < kox) (hcp : 0 < cp)
    (hNs : 0 < Ns) :
    deriv (fun cp ↦ 1 / (Ns * kb * kr / (kr + kb + kox * cp))) cp = kox / (Ns * kb * kr) := by
  have hder : HasDerivAt (fun cp ↦ 1 / (Ns * kb * kr / (kr + kb + kox * cp))) _ cp :=
    (hasDerivAt_const _ 1).fun_div ((hasDerivAt_const _ (Ns * kb * kr)).fun_div (((hasDerivAt_id' _).const_mul kox).const_add (kr + kb)) (by positivity)) (by positivity)
  rw [hder.deriv]
  field_simp
  ring

/-- The stationary extraction rate equals its peroxide-free value divided by 1 + cp/c½, where c½ = (kr + kb)/kox is the concentration that halves the rate. -/
theorem rate_in_terms_of_half_rate_concentration (kb kr kox cp Ns Jx : ℝ) (hkb : 0 < kb) (hkr : 0 < kr) (hkox : 0 < kox) (hcp : 0 < cp)
    (hNs : 0 < Ns) (hne : kr + kb + kox * 0 ≠ 0)
    (eJx : Jx = Ns * kb * kr / (kr + kb + kox * cp)) :
    Jx = Ns * kb * kr / (kr + kb + kox * 0) / (1 + cp * kox / (kr + kb)) := by
  subst eJx
  field_simp
  ring

/-- The product of the relaxation rate and the stationary extraction rate has the same value with peroxide as without it. -/
theorem relaxation_rate_times_extraction_rate_independent_of_peroxide (kb kr kox cp Ns Jx lam : ℝ) (hkb : 0 < kb) (hkr : 0 < kr) (hkox : 0 < kox)
    (hcp : 0 < cp) (hNs : 0 < Ns) (hne : kr + kb + kox * 0 ≠ 0)
    (eJx : Jx = Ns * kb * kr / (kr + kb + kox * cp)) (elam : lam = kr + kb + kox * cp) :
    lam * Jx = (kr + kb) * (Ns * kb * kr / (kr + kb + kox * 0)) := by
  subst elam eJx
  field_simp
  ring

/-- The logarithmic sensitivity of the stationary extraction rate to the regeneration constant, (kr/Jx)·∂Jx/∂kr, equals the stationary spent fraction 1 − ths. -/
theorem regeneration_sensitivity_eq_spent_fraction (kb kr kox cp Ns Jx lam ths : ℝ) (hkb : 0 < kb) (hkr : 0 < kr) (hkox : 0 < kox)
    (hcp : 0 < cp) (hNs : 0 < Ns) (eJx : Jx = Ns * kb * kr / (kr + kb + kox * cp))
    (elam : lam = kr + kb + kox * cp) (eths : ths = kr / lam) :
    kr * deriv (fun kr ↦ Ns * kb * kr / (kr + kb + kox * cp)) kr / Jx = 1 - ths := by
  subst eths elam eJx
  have hder : HasDerivAt (fun kr ↦ Ns * kb * kr / (kr + kb + kox * cp)) _ kr :=
    ((hasDerivAt_id' _).const_mul (Ns * kb)).fun_div (((hasDerivAt_id' _).add_const kb).add_const (kox * cp)) (by positivity)
  rw [hder.deriv]
  field_simp

/-- The logarithmic sensitivity of the stationary extraction rate to the rate constant of the extraction step, (kb/Jx)·∂Jx/∂kb, equals (kr + kox·cp)/lam. -/
theorem sensitivity_to_extraction_constant (kb kr kox cp Ns Jx lam : ℝ) (hkb : 0 < kb) (hkr : 0 < kr) (hkox : 0 < kox)
    (hcp : 0 < cp) (hNs : 0 < Ns) (eJx : Jx = Ns * kb * kr / (kr + kb + kox * cp))
    (elam : lam = kr + kb + kox * cp) :
    kb * deriv (fun kb ↦ Ns * kb * kr / (kr + kb + kox * cp)) kb / Jx = (kr + kox * cp) / lam := by
  subst elam eJx
  have hder : HasDerivAt (fun kb ↦ Ns * kb * kr / (kr + kb + kox * cp)) _ kb :=
    (((hasDerivAt_id' _).const_mul Ns).mul_const kr).fun_div (((hasDerivAt_id' _).const_add kr).add_const (kox * cp)) (by positivity)
  rw [hder.deriv]
  field_simp
  ring

/-- The logarithmic sensitivity of the stationary extraction rate to the peroxide oxidation constant, (kox/Jx)·∂Jx/∂kox, equals −kox·cp/lam. -/
theorem sensitivity_to_oxidation_constant (kb kr kox cp Ns Jx lam : ℝ) (hkb : 0 < kb) (hkr : 0 < kr) (hkox : 0 < kox)
    (hcp : 0 < cp) (hNs : 0 < Ns) (eJx : Jx = Ns * kb * kr / (kr + kb + kox * cp))
    (elam : lam = kr + kb + kox * cp) :
    kox * deriv (fun kox ↦ Ns * kb * kr / (kr + kb + kox * cp)) kox / Jx = (-kox) * cp / lam := by
  subst elam eJx
  have hder : HasDerivAt (fun kox ↦ Ns * kb * kr / (kr + kb + kox * cp)) _ kox :=
    (hasDerivAt_const _ (Ns * kb * kr)).fun_div (((hasDerivAt_id' _).mul_const cp).const_add (kr + kb)) (by positivity)
  rw [hder.deriv]
  field_simp
  ring

/-- The logarithmic sensitivities of the stationary extraction rate to kr, kb and kox sum to 1. -/
theorem sensitivities_sum_to_one (kb kr kox cp Ns Jx : ℝ) (hkb : 0 < kb) (hkr : 0 < kr) (hkox : 0 < kox) (hcp : 0 < cp)
    (hNs : 0 < Ns) (eJx : Jx = Ns * kb * kr / (kr + kb + kox * cp)) :
    (kr * deriv (fun kr ↦ Ns * kb * kr / (kr + kb + kox * cp)) kr + kb * deriv (fun kb ↦ Ns * kb * kr / (kr + kb + kox * cp)) kb + kox * deriv (fun kox ↦ Ns * kb * kr / (kr + kb + kox * cp)) kox) / Jx = 1 := by
  subst eJx
  have hder1 : HasDerivAt (fun kr ↦ Ns * kb * kr / (kr + kb + kox * cp)) _ kr :=
    ((hasDerivAt_id' _).const_mul (Ns * kb)).fun_div (((hasDerivAt_id' _).add_const kb).add_const (kox * cp)) (by positivity)
  have hder2 : HasDerivAt (fun kb ↦ Ns * kb * kr / (kr + kb + kox * cp)) _ kb :=
    (((hasDerivAt_id' _).const_mul Ns).mul_const kr).fun_div (((hasDerivAt_id' _).const_add kr).add_const (kox * cp)) (by positivity)
  have hder3 : HasDerivAt (fun kox ↦ Ns * kb * kr / (kr + kb + kox * cp)) _ kox :=
    (hasDerivAt_const _ (Ns * kb * kr)).fun_div (((hasDerivAt_id' _).mul_const cp).const_add (kr + kb)) (by positivity)
  rw [hder1.deriv, hder2.deriv, hder3.deriv]
  field_simp
  ring

/-- The product of (kb + kox·cp)/kb and 1/kr + 1/(kb + kox·cp) equals Ns/Jx. In the model these factors are the mean number of passes per extraction and the mean duration of a pass, a pass being one spent stay followed by one active stay. -/
theorem passes_times_pass_duration_eq_reciprocal_rate_per_site (kb kr kox cp Ns Jx : ℝ) (hkb : 0 < kb) (hkr : 0 < kr) (hkox : 0 < kox) (hcp : 0 < cp)
    (hNs : 0 < Ns) (eJx : Jx = Ns * kb * kr / (kr + kb + kox * cp)) :
    (kb + kox * cp) / kb * (1 / kr + 1 / (kb + kox * cp)) = Ns / Jx := by
  subst eJx
  field_simp
  ring

end PeroxideInhibitionOfTheCeIii
